import Mathlib

/-!
# Iodine transport of manganese and silicon: diffusion with gas flow and source composition

Iodine carries manganese and silicon through a steady gas from a solid source to a deposit, with no net iodine transport. All pairs of species share one diffusivity dd. For three species, x1, x2, x3 are the mole fractions and n1, n2, n3 the molecular rates through the cross-section.

At distance z from the source, a gas molecule holds on average xiX = q·exp(b·z) iodine atoms and xiA = ja/(g·b) + c1·exp(b·z) manganese atoms, an assumed profile with constants q, b, c1. Here g is total molar concentration times diffusivity times cross-section, taken as constant, flow is the total molecular rate and ja the manganese rate.

The source initially holds the amount na of manganese and ys silicon atoms per manganese atom; at time t this ratio is ysrc. It loses manganese at constant rate ja, and yy silicon atoms per manganese atom lost.
-/

open Real

namespace IodineTransportOfManganeseAndSilicon

/-- For species 1 in a three-species gas with one common diffusivity, the Stefan–Maxwell sum equals the rate of species 1 minus its mole fraction times the total molecular rate, all divided by the diffusivity. -/
theorem stefan_maxwell_sum_for_equal_diffusivities (x1 x2 n1 n2 n3 dd x3 : ℝ) (hx1 : 0 < x1) (hx2 : 0 < x2) (hn1 : 0 < n1) (hn2 : 0 < n2)
    (hn3 : 0 < n3) (hdd : 0 < dd) (ex3 : x3 = 1 - x1 - x2) :
    (x2 * n1 - x1 * n2 + (x3 * n1 - x1 * n3)) / dd = (n1 - x1 * (n1 + n2 + n3)) / dd := by
  subst ex3
  ring

/-- For the exponential profile, with the gas flow set by the iodine balance, carriage by the flow and diffusion together give the manganese rate ja at every z > 0. -/
theorem flow_and_diffusion_give_constant_manganese_rate (z g q b c1 ja xiX flow xiA : ℝ) (hz : 0 < z) (hg : 0 < g) (hq : 0 < q) (hb : 0 < b)
    (hc1 : 0 < c1) (hja : 0 < ja) (exiX : xiX = q * exp (b * z))
    (eflow : flow = g * deriv (fun z ↦ q * exp (b * z)) z / xiX)
    (exiA : xiA = ja / (g * b) + c1 * exp (b * z)) :
    flow * xiA - g * deriv (fun z ↦ ja / (g * b) + c1 * exp (b * z)) z = ja := by
  subst exiA eflow exiX
  have hder1 : HasDerivAt (fun z ↦ q * exp (b * z)) _ z :=
    ((hasDerivAt_id' _).const_mul b).exp.const_mul q
  have hder2 : HasDerivAt (fun z ↦ ja / (g * b) + c1 * exp (b * z)) _ z :=
    (((hasDerivAt_id' _).const_mul b).exp.const_mul c1).const_add (ja / (g * b))
  rw [hder1.deriv, hder2.deriv]
  field_simp
  ring

/-- For the same profile, the manganese rate ja equals −g·xiX times the derivative with respect to z of the number of manganese atoms per iodine atom. -/
theorem manganese_rate_from_gradient_of_manganese_iodine_ratio (z g q b c1 ja xiX : ℝ) (hz : 0 < z) (hg : 0 < g) (hq : 0 < q) (hb : 0 < b)
    (hc1 : 0 < c1) (hja : 0 < ja) (exiX : xiX = q * exp (b * z)) :
    (-g) * xiX * deriv (fun z ↦ (ja / (g * b) + c1 * exp (b * z)) / (q * exp (b * z))) z = ja := by
  subst exiX
  have hder : HasDerivAt (fun z ↦ (ja / (g * b) + c1 * exp (b * z)) / (q * exp (b * z))) _ z :=
    ((((hasDerivAt_id' _).const_mul b).exp.const_mul c1).const_add (ja / (g * b))).fun_div (((hasDerivAt_id' _).const_mul b).exp.const_mul q) (by positivity)
  rw [hder.deriv]
  field_simp
  ring

/-- The time derivative of the source's silicon-to-manganese ratio is the difference ysrc − yy times the manganese rate, divided by the amount of manganese left in the source. -/
theorem rate_of_change_of_source_composition (ja t na ys yy ysrc : ℝ) (hja : 0 < ja) (ht : 0 < t) (hna : 0 < na) (hys : 0 < ys)
    (hyy : 0 < yy) (hne : na - ja * t ≠ 0)
    (eysrc : ysrc = (ys * na - yy * ja * t) / (na - ja * t)) :
    deriv (fun t ↦ (ys * na - yy * ja * t) / (na - ja * t)) t = (ysrc - yy) * ja / (na - ja * t) := by
  subst eysrc
  have hder : HasDerivAt (fun t ↦ (ys * na - yy * ja * t) / (na - ja * t)) _ t :=
    (((hasDerivAt_id' _).const_mul (yy * ja)).const_sub (ys * na)).fun_div (((hasDerivAt_id' _).const_mul ja).const_sub na) hne
  rw [hder.deriv]
  field_simp
  ring

/-- The amount of manganese left in the source times the mismatch ysrc − yy equals the initial amount times the initial mismatch ys − yy. -/
theorem remaining_manganese_times_composition_mismatch_is_conserved (ja t na ys yy ysrc : ℝ) (hja : 0 < ja) (ht : 0 < t) (hna : 0 < na) (hys : 0 < ys)
    (hyy : 0 < yy) (hne : na - ja * t ≠ 0)
    (eysrc : ysrc = (ys * na - yy * ja * t) / (na - ja * t)) :
    (na - ja * t) * (ysrc - yy) = na * (ys - yy) := by
  subst eysrc
  field_simp
  ring

end IodineTransportOfManganeseAndSilicon
